import Mathlib

/-!
# Current window for voltage-selected cells on a spin–orbit line

Perpendicular magnetic cells on one heavy-metal line receive the same current density. Each is a macrospin switched by a damping-like torque alone, without thermal activation. A gate voltage lowers the switching threshold of selected cells by the fraction w; unselected cells are at zero voltage. Thresholds are in units of the nominal threshold at zero voltage.

The cells differ in charge-to-spin conversion efficiency, which multiplies the threshold by 1 + ss·z, with or without voltage. Here ss is the relative spread of the threshold and z a cell's deviation in units of that spread. Selected cells must switch up to z = +kk, and unselected cells must stay down to z = −qq. The hardest selected cell thus has the threshold (1 − w)·(1 + kk·ss), and the easiest unselected cell has 1 − qq·ss.
-/

open Real

namespace CurrentWindowForVoltageSelectedCells

/-- The threshold of the easiest unselected cell minus that of the hardest selected cell equals (1 + kk·ss)·w − (kk + qq)·ss. -/
theorem current_window_width (kk qq ss w : ℝ) (hkk : 0 < kk) (hqq : 0 < qq) (hss : 0 < ss) (hw : 0 < w) :
    1 - qq * ss - (1 - w) * (1 + kk * ss) = (1 + kk * ss) * w - (kk + qq) * ss := by
  ring

/-- When the gate voltage lowers the threshold by the fraction (kk + qq)·ss / (1 + kk·ss), the hardest selected cell and the easiest unselected cell have the same threshold. -/
theorem thresholds_coincide_at_minimum_reduction (kk qq ss : ℝ) (hkk : 0 < kk) (hqq : 0 < qq) (hss : 0 < ss) :
    (1 - (kk + qq) * ss / (1 + kk * ss)) * (1 + kk * ss) = 1 - qq * ss := by
  field_simp
  ring

end CurrentWindowForVoltageSelectedCells
